import Mathlib

/-!
# Debye relaxation of a polar film with a Lorentz local field

A homogeneous, isotropic, linear film has polarisation P in a macroscopic field E. Each polarisable unit feels the Lorentz local field E + P/(3ε₀). The induced part of P follows this field without delay, and the dipolar part relaxes exponentially toward its equilibrium value in it.

The static relative permittivity is gs, and gi is its limit at frequencies far above the dipolar relaxation. With N units per volume, aa = Nαᵢ/(3ε₀) and bb = Nα_d/(3ε₀), where αᵢ is the induced and α_d the dipolar polarisability of a unit.

The permittivity then has the Debye form gi + (gs − gi)/(1 + iu), where u is the angular frequency times the relaxation time observed at fixed E. Written as ε₁ − iε₂, it has the loss ε₂ = (gs − gi)·u/(1 + u²).
-/

open Real

namespace DebyeRelaxationOfAPolarFilm

/-- With aa and bb expressed through the two limiting permittivities, the ratio bb/(1 − aa) equals (gs − gi)/(gs + 2). At E = 0, this ratio is the equilibrium dipolar polarisation in the local field, as a fraction of the dipolar polarisation still present. -/
theorem local_field_feedback_fraction_from_permittivities (gs gi aa bb : ℝ) (hgs : 0 < gs) (hgi : 0 < gi) (hne : 1 - aa ≠ 0)
    (eaa : aa = (gi - 1) / (gi + 2)) (ebb : bb = (gs - 1) / (gs + 2) - (gi - 1) / (gi + 2)) :
    bb / (1 - aa) = (gs - gi) / (gs + 2) := by
  subst ebb eaa
  field_simp
  ring

/-- For u > 0, the derivative of the Debye loss shape u/(1 + u²) with respect to u is (1 − u²)/(1 + u²)². -/
theorem deriv_debye_loss_shape (u : ℝ) (hu : 0 < u) :
    deriv (fun u ↦ u / (1 + u ^ 2)) u = (1 - u ^ 2) / (1 + u ^ 2) ^ 2 := by
  have hder : HasDerivAt (fun u ↦ u / (1 + u ^ 2)) _ u :=
    (hasDerivAt_id' _).fun_div (((hasDerivAt_id' _).fun_pow 2).const_add 1) (by positivity)
  rw [hder.deriv]
  ring

end DebyeRelaxationOfAPolarFilm
